import Mathlib

/-!
# One-loop poor man's scaling of the Kondo exchange coupling

A spin-1/2 impurity has isotropic exchange J with a flat band, symmetric about the Fermi energy, with half bandwidth D and density of states ρ. The coupling g = ρJ is antiferromagnetic when positive. For |g| ≪ 1 and electron energies small compared with D, removing the outermost levels changes g to g + g²/m, where m counts the levels on each side; y stands for 1/m. The continuum limit is dg/d ln D = −g². These scaling laws are taken as given.

The flow starts from g₀ at half bandwidth d. Both L and Lp denote ln(d/D), so −d/dL and −d/dLp mean d/d ln D. gi is a positive coupling before a step or at the start of the flow, and z = |g₀|. gflow and gferro are the antiferromagnetic and ferromagnetic running couplings. For g₀ > 0, the Kondo temperature is defined by k_B T_K = d·exp(−1/g₀).
-/

open Real

namespace OneLoopPoorManSScaling

/-- Away from its pole, the antiferromagnetic running coupling gflow = gi/(1 − gi·L) satisfies the one-loop equation dg/d ln D = −g². -/
theorem antiferromagnetic_flow_solves_one_loop_equation (gi L gflow : ℝ) (hgi : 0 < gi) (hL : 0 < L) (hne : 1 - gi * L ≠ 0)
    (egflow : gflow = gi / (1 - gi * L)) :
    -deriv (fun L ↦ gi / (1 - gi * L)) L = -gflow ^ 2 := by
  subst egflow
  have hder : HasDerivAt (fun L ↦ gi / (1 - gi * L)) _ L :=
    (hasDerivAt_const _ gi).fun_div (((hasDerivAt_id' _).const_mul gi).const_sub 1) hne
  rw [hder.deriv]
  field_simp
  ring

/-- Along the antiferromagnetic flow, away from its pole, ln(D/d) − 1/gflow keeps its starting value −1/gi. -/
theorem log_bandwidth_minus_inverse_coupling_is_invariant (gi L gflow : ℝ) (hgi : 0 < gi) (hL : 0 < L) (hne : 1 - gi * L ≠ 0) (hne1 : gflow ≠ 0)
    (egflow : gflow = gi / (1 - gi * L)) :
    (-L) - 1 / gflow = (-1) / gi := by
  subst egflow
  field_simp
  ring

/-- One scaling step, from gi to gi + gi²/m, lowers the inverse coupling by exactly 1/(m + gi). -/
theorem inverse_coupling_after_one_step (m gi : ℝ) (hm : 0 < m) (hgi : 0 < gi) :
    1 / (gi + gi ^ 2 / m) = 1 / gi - 1 / (m + gi) := by
  field_simp
  ring

/-- For the coupling g′ = gi + gi²·y after a step of relative size y, the derivative of −1/g′ with respect to y at y = 0 equals 1 for every positive gi. -/
theorem negative_inverse_coupling_has_unit_slope_in_step_size (gi : ℝ) (hgi : 0 < gi) (hne : gi + gi ^ 2 * 0 ≠ 0) :
    deriv (fun y ↦ (-1) / (gi + gi ^ 2 * y)) 0 = 1 := by
  have hder : HasDerivAt (fun y ↦ (-1) / (gi + gi ^ 2 * y)) _ 0 :=
    (hasDerivAt_const _ (-1)).fun_div (((hasDerivAt_id' _).const_mul (gi ^ 2)).const_add gi) (by positivity)
  rw [hder.deriv]
  field_simp
  ring

/-- The ferromagnetic running coupling gferro = −1/(1/z + Lp) satisfies the one-loop equation dg/d ln D = −g². -/
theorem ferromagnetic_flow_solves_one_loop_equation (z Lp gferro : ℝ) (hz : 0 < z) (hLp : 0 < Lp) (egferro : gferro = (-1) / (1 / z + Lp)) :
    -deriv (fun Lp ↦ (-1) / (1 / z + Lp)) Lp = -gferro ^ 2 := by
  subst egferro
  have hder : HasDerivAt (fun Lp ↦ (-1) / (1 / z + Lp)) _ Lp :=
    (hasDerivAt_const _ (-1)).fun_div ((hasDerivAt_id' _).const_add (1 / z)) (by positivity)
  rw [hder.deriv]
  field_simp
  ring

/-- The ratio of the ferromagnetic running coupling to its asymptotic form −1/Lp equals Lp/(Lp + 1/z). -/
theorem ferromagnetic_coupling_ratio_to_asymptotic_form (z Lp gferro : ℝ) (hz : 0 < z) (hLp : 0 < Lp) (hne : (-1) / Lp ≠ 0)
    (egferro : gferro = (-1) / (1 / z + Lp)) :
    gferro / ((-1) / Lp) = Lp / (Lp + 1 / z) := by
  subst egferro
  field_simp
  ring

/-- For an antiferromagnetic starting coupling g₀ = z and fixed starting half bandwidth d, the one-loop Kondo temperature obeys d ln T_K/d ln g₀ = 1/g₀. -/
theorem kondo_temperature_logarithmic_sensitivity (d z : ℝ) (hd : 0 < d) (hz : 0 < z) :
    z * deriv (fun z ↦ log (d * exp ((-1) / z))) z = 1 / z := by
  have hder : HasDerivAt (fun z ↦ log (d * exp ((-1) / z))) _ z :=
    (((hasDerivAt_const _ (-1)).fun_div (hasDerivAt_id' _) (by positivity)).exp.const_mul d).log (by positivity)
  rw [hder.deriv]
  field_simp
  ring

end OneLoopPoorManSScaling
